import Mathlib

/-!
# Electrons crossing from an absorbing underlayer into a resist

Light entering an underlayer (0 < z < dd) from a resist (z < 0) creates g·exp(−k·z) electrons per volume; k is the absorption coefficient. Electrons start isotropically, fly straight, and survive a path r with probability exp(−r/L). Neither face reflects them; none enter from behind. In the two-stream model, half move each way, with direction cosine mu to the normal; Jp is the number per area crossing depth z towards the resist. Set a = k·L and t = dd/L. The number per area entering the resist is written (g·L/4)·F. Two streams give F = 2f(mu), where f(mu) = mu/(1+a·mu)·(1−exp(−(a+1/mu)·t)). Ftwo is F for mu = 1/2; FisoT is F for isotropic emission in an infinitely thick layer. These closed forms are taken as given. Finally, x = −z is the distance into the resist, which has the same attenuation length L.
-/

open Real

namespace ElectronsCrossingFromAnAbsorbingUnderlayer

/-- The closed form of the stream towards the resist satisfies −dJp/dz = g·exp(−k·z)/2 − Jp/(mu·L): it gains half of the electrons created and loses the fraction 1/(mu·L) per unit depth. -/
theorem stream_towards_resist_satisfies_balance_equation (z mu L dd g k Jp : ℝ) (hz : 0 < z) (hmu : 0 < mu) (hL : 0 < L) (hdd : 0 < dd)
    (hg : 0 < g) (hk : 0 < k)
    (eJp : Jp = g * L / 2 * mu / (1 + k * L * mu) * exp ((-k) * z) * (1 - exp ((-(k + 1 / (mu * L))) * (dd - z)))) :
    -deriv (fun z ↦ g * L / 2 * mu / (1 + k * L * mu) * exp ((-k) * z) * (1 - exp ((-(k + 1 / (mu * L))) * (dd - z)))) z = g * exp ((-k) * z) / 2 - Jp / (mu * L) := by
  subst eJp
  have hder : HasDerivAt (fun z ↦ g * L / 2 * mu / (1 + k * L * mu) * exp ((-k) * z) * (1 - exp ((-(k + 1 / (mu * L))) * (dd - z)))) _ z :=
    (((hasDerivAt_id' _).const_mul (-k)).exp.const_mul (g * L / 2 * mu / (1 + k * L * mu))).fun_mul ((((hasDerivAt_id' _).const_sub dd).const_mul (-(k + 1 / (mu * L)))).exp.const_sub 1)
  rw [hder.deriv]
  field_simp
  ring

/-- The closed form of the stream towards the resist is zero at the back face of the underlayer, z = dd. -/
theorem stream_towards_resist_vanishes_at_back_face (mu L dd g k : ℝ) (hmu : 0 < mu) (hL : 0 < L) (hdd : 0 < dd) (hg : 0 < g) (hk : 0 < k) :
    g * L / 2 * mu / (1 + k * L * mu) * exp ((-k) * dd) * (1 - exp ((-(k + 1 / (mu * L))) * (dd - dd))) = 0 := by
  norm_num

/-- At the mean cosine mu = 1/2, the two-stream factor 2f(mu) equals Ftwo = (1 − exp(−(a + 2)·t))/(1 + a/2). -/
theorem two_stream_factor_at_mean_cosine (a t Ftwo : ℝ) (ha : 0 < a) (ht : 0 < t)
    (eFtwo : Ftwo = (1 - exp ((-(a + 2)) * t)) / (1 + a / 2)) :
    2 * (1 / 2 / (1 + a * (1 / 2)) * (1 - exp ((-(a + 1 / (1 / 2))) * t))) = Ftwo := by
  subst eFtwo
  ring

/-- Given FisoT = 2(a − ln(1 + a))/a², the quantity a·FisoT/4, which is the fraction of the electrons created in an infinitely thick layer that enter the resist, equals (1 − ln(1 + a)/a)/2. -/
theorem thick_layer_crossing_fraction_from_isotropic_factor (a FisoT : ℝ) (ha : 0 < a) (eFisoT : FisoT = 2 * (a - log (1 + a)) / a ^ 2) :
    a * FisoT / 4 = (1 - log (1 + a) / a) / 2 := by
  subst eFisoT
  field_simp
  ring

/-- For a stream that decays in the resist as (g·mu·L/2)·exp(−x/(mu·L)), minus the derivative with respect to x, the number of electrons removed per volume, equals (g/2)·exp(−x/(mu·L)). -/
theorem removal_density_of_stream_in_resist (mu L g x : ℝ) (hmu : 0 < mu) (hL : 0 < L) (hg : 0 < g) (hx : 0 < x) :
    -deriv (fun x ↦ g * mu * L / 2 * exp ((-x) / (mu * L))) x = g / 2 * exp ((-x) / (mu * L)) := by
  have hder : HasDerivAt (fun x ↦ g * mu * L / 2 * exp ((-x) / (mu * L))) _ x :=
    ((hasDerivAt_id' _).fun_neg.div_const (mu * L)).exp.const_mul (g * mu * L / 2)
  rw [hder.deriv]
  field_simp

end ElectronsCrossingFromAnAbsorbingUnderlayer
